import Mathlib

/-!
# Change in the mean square microfield of a hydrogen plasma from screening and proton repulsion

A neutral hydrogen atom sits in a classical, weakly coupled plasma of static protons and responding electrons, each of density ρ, at temperature T. Let q = e/(4πε₀) and κ² = ρe²/(ε₀k_BT). In the theorems, s = κr is the distance r from a proton in units of the screening length 1/κ, and p is the wave number in units of κ.

Electrons screen each proton's field q/r² by the factor (1 + s)exp(−s). Proton repulsion gives the structure factor (p² + 1)/(p² + 2). Relative to the Holtsmark model of independent, unscreened protons, both effects together change the mean square field at the atom by

δ⟨F²⟩ = 8ρq²κ ∫₀^∞ [p⁴/((p² + 1)(p² + 2)) − 1] dp.

Electron screening alone gives

δ⟨F²⟩ = 4πρq²κ ∫₀^∞ [(1 + s)² exp(−2s) − 1]/s² ds.

The theorems concern these two integrands.
-/

open Real

namespace ChangeInTheMeanSquareMicrofield

/-- For p > 0, the integrand for the change in mean square field with both electron screening and proton repulsion, p⁴/((p² + 1)(p² + 2)) − 1, equals 1/(p² + 1) − 4/(p² + 2). -/
theorem screening_and_repulsion_integrand_partial_fractions (p : ℝ) (hp : 0 < p) :
    p ^ 4 / ((p ^ 2 + 1) * (p ^ 2 + 2)) - 1 = 1 / (p ^ 2 + 1) - 4 / (p ^ 2 + 2) := by
  field_simp
  ring

/-- For s > 0, the derivative of (1 − exp(−2s))/s − exp(−2s)/2 with respect to s is [(1 + s)² exp(−2s) − 1]/s², the integrand for the change in mean square field with electron screening alone. -/
theorem electron_screening_integrand_antiderivative (s : ℝ) (hs : 0 < s) :
    deriv (fun s ↦ (1 - exp ((-2) * s)) / s - exp ((-2) * s) / 2) s = ((1 + s) ^ 2 * exp ((-2) * s) - 1) / s ^ 2 := by
  have hder : HasDerivAt (fun s ↦ (1 - exp ((-2) * s)) / s - exp ((-2) * s) / 2) _ s :=
    ((((hasDerivAt_id' _).const_mul (-2)).exp.const_sub 1).fun_div (hasDerivAt_id' _) (by positivity)).fun_sub (((hasDerivAt_id' _).const_mul (-2)).exp.div_const 2)
  rw [hder.deriv]
  field_simp
  ring

end ChangeInTheMeanSquareMicrofield
